import Mathlib

/-!
# Charging of an oxide-covered titanium cylinder in a constant and an alternating field

An uncharged titanium cylinder with a thin oxide film is held in an electrolyte, in a uniform applied field perpendicular to its axis. No charge passes between metal and liquid, so the current in the liquid charges the film and the diffuse layer in series. Both layers are thin compared with the radius and respond linearly, and the liquid outside them has a uniform conductivity.

The state of charge y is the voltage across the two layers divided by its final value in a constant field. It obeys τ dy/dt = f − y, where t is the time, τ the charging time and f the applied field divided by its constant value or its amplitude.

s is t/τ, counted from the switching on of a constant field (f = 1). For an alternating field of angular frequency ω (f = cos ωt), x is the phase ωt, q is ωτ and yac is the periodic state of charge.
-/

open Real

namespace ChargingOfAnOxideCoveredTitanium

/-- In a constant field, the state of charge 1 − exp(−s) has a derivative with respect to s equal to 1 minus the state of charge itself. -/
theorem constant_field_charge_satisfies_charging_equation (s : ℝ) (hs : 0 < s) :
    deriv (fun s ↦ 1 - exp (-s)) s = 1 - (1 - exp (-s)) := by
  have hder : HasDerivAt (fun s ↦ 1 - exp (-s)) _ s :=
    (hasDerivAt_id' _).fun_neg.exp.const_sub 1
  rw [hder.deriv]
  ring

/-- In an alternating field, the state of charge yac = (cos x + q sin x)/(1 + q²) satisfies the charging equation: q times its derivative with respect to the phase x, plus yac itself, equals cos x. -/
theorem alternating_field_charge_satisfies_charging_equation (x q yac : ℝ) (hx : 0 < x) (hq : 0 < q) (eyac : yac = (cos x + q * sin x) / (1 + q ^ 2)) :
    q * deriv (fun x ↦ (cos x + q * sin x) / (1 + q ^ 2)) x + yac = cos x := by
  subst eyac
  have hder : HasDerivAt (fun x ↦ (cos x + q * sin x) / (1 + q ^ 2)) _ x :=
    ((hasDerivAt_id' _).cos.fun_add ((hasDerivAt_id' _).sin.const_mul q)).div_const (1 + q ^ 2)
  rw [hder.deriv]
  field_simp
  ring

end ChargingOfAnOxideCoveredTitanium
